import Mathlib

/-!
# The Jackson–Mudholkar power for the residual statistic of a principal component model

A process tool's in-control readings are multivariate normal with mean zero and known covariance. The residual statistic Q is their squared length along the discarded principal directions, whose eigenvalues lie in a fixed positive interval. T1, T2 and T3 are the sums of these eigenvalues, their squares and their cubes. Q/T1 has variance v = 2·T2/T1² and third central moment w = 8·T3/T1³.

For many discarded directions, the leading skewness of (Q/T1)^h vanishes at the power h₀ = 1 − w/(3v²). For h₀ ≠ 0, (Q/T1)^h₀ has approximate mean μ = 1 + T2·h₀(h₀ − 1)/T1² and approximate variance σ² = 2·T2·h₀²/T1². These asymptotic results are taken as given. Two spectra of discarded eigenvalues are evaluated: mm eigenvalues all equal to lam, and sixteen eigenvalues lam together with one eigenvalue 4·lam.
-/

open Real

namespace TheJacksonMudholkarPowerForThe

/-- With v = 2·T2/T1² and w = 8·T3/T1³ for positive T1, T2 and T3, the power h₀ = 1 − w/(3v²) equals 1 − 2·T1·T3/(3·T2²). -/
theorem power_in_terms_of_eigenvalue_sums (T1 T2 T3 : ℝ) (hT1 : 0 < T1) (hT2 : 0 < T2) (hT3 : 0 < T3) :
    1 - 8 * T3 / T1 ^ 3 / (3 * (2 * T2 / T1 ^ 2) ^ 2) = 1 - 2 * T1 * T3 / (3 * T2 ^ 2) := by
  field_simp
  ring

/-- For mm discarded eigenvalues all equal to lam > 0, the power h₀ is 1/3. -/
theorem power_is_one_third_for_equal_eigenvalues (lam mm : ℝ) (hlam : 0 < lam) (hmm : 0 < mm) :
    1 - 2 * (mm * lam) * (mm * lam ^ 3) / (3 * (mm * lam ^ 2) ^ 2) = 1 / 3 := by
  field_simp
  ring

/-- For mm discarded eigenvalues all equal to lam > 0 and h₀ = 1/3, the approximate mean μ equals 1 − 2/(9·mm). -/
theorem approximate_mean_for_equal_eigenvalues (lam mm : ℝ) (hlam : 0 < lam) (hmm : 0 < mm) :
    1 + mm * lam ^ 2 * (1 / 3) * (1 / 3 - 1) / (mm * lam) ^ 2 = 1 - 2 / (9 * mm) := by
  field_simp
  ring

/-- For mm discarded eigenvalues all equal to lam > 0 and h₀ = 1/3, the approximate variance σ² equals 2/(9·mm). -/
theorem approximate_variance_for_equal_eigenvalues (lam mm : ℝ) (hlam : 0 < lam) (hmm : 0 < mm) :
    2 * (mm * lam ^ 2) * (1 / 3) ^ 2 / (mm * lam) ^ 2 = 2 / (9 * mm) := by
  field_simp
  ring

/-- For one discarded eigenvalue 4·lam and sixteen equal to lam > 0, the ratio T1·T3/T2² is 25/16. -/
theorem power_sum_ratio_for_one_large_and_sixteen_small_eigenvalues (lam : ℝ) (hlam : 0 < lam) :
    (4 * lam + 16 * lam) * ((4 * lam) ^ 3 + 16 * lam ^ 3) / ((4 * lam) ^ 2 + 16 * lam ^ 2) ^ 2 = 25 / 16 := by
  field_simp
  ring

/-- For one discarded eigenvalue 4·lam and sixteen equal to lam > 0, the power h₀ takes the negative value −1/24. -/
theorem power_is_negative_for_one_large_and_sixteen_small_eigenvalues (lam : ℝ) (hlam : 0 < lam) :
    1 - 2 * (4 * lam + 16 * lam) * ((4 * lam) ^ 3 + 16 * lam ^ 3) / (3 * ((4 * lam) ^ 2 + 16 * lam ^ 2) ^ 2) = (-1) / 24 := by
  field_simp
  ring

end TheJacksonMudholkarPowerForThe
